import Mathlib

/-!
# Lattice Relaxation and Soliton Profile in the Adiabatic Holstein Model

One carrier moves on an infinite chain with one orbital per site and the matrix element −t between neighbouring orbitals. Each site has a classical, static coordinate u with elastic energy Kel·u²/2, which shifts the orbital energy of its own site by −Acp·u. The probability of finding the carrier on the site is r. P = Acp²/(2·Kel) is the energy gained by lattice relaxation when the carrier sits on a single site.

For the soliton, the amplitude is taken to vary slowly from site to site, so that the chain becomes a continuum. There x is the position relative to the soliton's centre in units of the site spacing, ks = P/(2t) is the inverse length of the soliton, and sx is the probability of finding the carrier to the left of x.
-/

open Real

namespace LatticeRelaxationAndSolitonProfileIn

/-- The elastic energy plus the coupling energy of a site equals a square term that vanishes at the displacement u = Acp·r/Kel, minus Acp²/(2·Kel) times r². -/
theorem site_energy_eq_square_sub_relaxation (u r Acp Kel : ℝ) (hu : 0 < u) (hr : 0 < r) (hAcp : 0 < Acp) (hKel : 0 < Kel) :
    Kel * u ^ 2 / 2 - Acp * u * r = Kel / 2 * (u - Acp * r / Kel) ^ 2 - Acp ^ 2 / (2 * Kel) * r ^ 2 := by
  field_simp
  ring

/-- At a position x > 0, the probability to the left of x, sx = 1/(1 + exp(−2·ks·x)), has the derivative 2·ks·sx·(1 − sx) with respect to x. -/
theorem deriv_soliton_cumulative_probability (t P x ks sx : ℝ) (ht : 0 < t) (hP : 0 < P) (hx : 0 < x) (eks : ks = P / (2 * t))
    (esx : sx = 1 / (1 + exp ((-2) * ks * x))) :
    deriv (fun x ↦ 1 / (1 + exp ((-2) * (P / (2 * t)) * x))) x = 2 * ks * sx * (1 - sx) := by
  subst esx eks
  have hder : HasDerivAt (fun x ↦ 1 / (1 + exp ((-2) * (P / (2 * t)) * x))) _ x :=
    (hasDerivAt_const _ 1).fun_div (((hasDerivAt_id' _).const_mul ((-2) * (P / (2 * t)))).exp.const_add 1) (by positivity)
  rw [hder.deriv]
  field_simp
  ring

end LatticeRelaxationAndSolitonProfileIn
